# Dipole intensity between simple levels is even in an inversion-odd distortion

To find how a forbidden optical transition brightens when a centrosymmetric molecule is distorted along an odd mode, one can compute the intensity at a few displacements $q$ and fit a curve. Displacements of one sign are enough, provided that both levels stay nondegenerate and are followed so that their energies are even in $q$. If the intensity is also smooth in $q$, its Taylor polynomials at $q=0$ contain only even powers. The model behind this statement is a finite matrix Hamiltonian with one static distortion parameter and a fixed transition operator.

## Parity, phases and the quadratic law

Let $H(q)$ be the Hamiltonian at distortion $q$, $X$ the transition operator (a dipole component, say), and $P$ the inversion, with
$$P^\dagger=P,\quad P^2=1,\quad PH(q)P=H(-q),\quad PXP=-X.$$
Let $u_q$ and $v_q$ be unit eigenvectors of $H(q)$ for simple eigenvalues $e(q)$ and $f(q)$, both even in $q$. Write $a(q)=\langle u_q,Xv_q\rangle$ for the amplitude and $I(q)=|a(q)|^2$ for the intensity.

Inverting both states reverses the sign of any amplitude:
$$\langle Pu,XPv\rangle=\langle u,PXPv\rangle=-\langle u,Xv\rangle.$$

The inverted state is an eigenvector at the opposite distortion, because
$$H(-q)Pu_q=PH(q)P^2u_q=PH(q)u_q=e(q)\,Pu_q.$$
Since $e(-q)=e(q)$ is a simple eigenvalue of $H(-q)$, we have $Pu_q=c\,u_{-q}$. As $P$ preserves the norm, $|c|=1$. In the same way $Pv_q=d\,v_{-q}$ with $|d|=1$. Inserting both into the sign rule gives
$$\bar c\,d\,a(-q)=-a(q),$$
and taking the modulus gives $I(-q)=I(q)$. If $I$ has derivative $D$ at zero, differentiating this identity there gives $-D=D$, so $D=0$.

At $q=0$ the phase relation reads $Pu_0=c\,u_0$. Applying $P$ again gives $c^2=1$, so each undistorted state is even or odd. If both have the same parity $s$, the sign rule becomes $|s|^2a(0)=-a(0)$. Hence $(|s|^2+1)\,a(0)=0$, and the transition is forbidden.

Suppose in addition that the amplitude has derivative $m$ at zero. Since $a(0)=0$,
$$\frac{I(q)}{q^2}=\left|\frac{a(q)-a(0)}{q}\right|^2\longrightarrow |m|^2 .$$
Symmetry doesn't make $m$ nonzero: $X=0$ satisfies every condition and stays dark.

The smallest case is a single basis state. There $P=\pm1$, so $X=-X=0$. With two basis states, two linearly independent states of equal parity again force $P=\pm1$ and $X=0$. For a transition between two different levels that is forbidden by their equal parity at $q=0$, brightening therefore needs at least three basis states, the size of the example below.

## Amplitudes, levels and the symmetry conditions

In Lean 4 with Mathlib:

```lean
import Mathlib

open Matrix Filter Topology

namespace ForbiddenTransitions

noncomputable section

variable {n : Type*} [Fintype n] [DecidableEq n]
```

States are complex vectors over a finite index set `n`, and operators are matrices. The expression `star u ⬝ᵥ (X *ᵥ v)` is $\langle u,Xv\rangle$, conjugate-linear in the first argument.

```lean
/-- The transition amplitude `⟨u, X v⟩` of the operator `X` between the states `u` and `v`. -/
def amplitude (X : Matrix n n ℂ) (u v : n → ℂ) : ℂ := star u ⬝ᵥ (X *ᵥ v)

/-- The transition intensity `|⟨u, X v⟩|²`. -/
def intensity (X : Matrix n n ℂ) (u v : n → ℂ) : ℝ := ‖amplitude X u v‖ ^ 2
```

The inner product is the standard one, so the basis is orthonormal. The generalised overlap of ultrasoft and PAW pseudo-states doesn't appear.

A simple level consists of a real energy and a normalised eigenvector such that every solution at that energy is a multiple of it.

```lean
/-- `u` is a unit eigenvector of `A` with real eigenvalue `ε`, and it spans the eigenspace. -/
structure IsSimpleLevel (A : Matrix n n ℂ) (ε : ℝ) (u : n → ℂ) : Prop where
  eig : A *ᵥ u = (ε : ℂ) • u
  unit : star u ⬝ᵥ u = 1
  simple : ∀ w, A *ᵥ w = (ε : ℂ) • w → ∃ c : ℂ, w = c • u
```

The next structure collects the conditions on $P$, $H$ and $X$. The fields `herm` and `sq` together make $P$ unitary. The field `flip` says that inverting the system is the same as reversing the distortion, and `odd` is the behaviour of a dipole or momentum component. Neither $H(q)$ nor $X$ is required to be Hermitian, so the physical case is included. `X` carries no dependence on `q`, which excludes an operator matrix that changes as a basis moves with the atoms.

```lean
/-- `P` is a unitary involution that reverses the distortion `q` in the Hamiltonian `H q`
and changes the sign of the transition operator `X`. -/
structure OddDistortion (P : Matrix n n ℂ) (H : ℝ → Matrix n n ℂ) (X : Matrix n n ℂ) :
    Prop where
  herm : Pᴴ = P
  sq : P * P = 1
  flip : ∀ q, P * H q * P = H (-q)
  odd : P * X * P = -X
```

## From the sign rule to definite parity

The first theorem is the sign rule. Its rewrites move $P$ from the left-hand state onto the operator and then replace $PXP$ by $-X$.

```lean
variable {P X : Matrix n n ℂ} {H : ℝ → Matrix n n ℂ}

/-- Applying the inversion to both states reverses the sign of the transition amplitude of an
operator `X` that is odd under inversion. -/
theorem amplitude_inversion (S : OddDistortion P H X) (u v : n → ℂ) :
    amplitude X (P *ᵥ u) (P *ᵥ v) = -amplitude X u v := by
  unfold amplitude
  rw [Matrix.star_mulVec, S.herm, ← Matrix.dotProduct_mulVec, Matrix.mulVec_mulVec,
    Matrix.mulVec_mulVec, S.odd, Matrix.neg_mulVec, dotProduct_neg]
```

Scalar factors leave the amplitude as $\bar c\,d$.

```lean
omit [DecidableEq n] in
/-- Scalar factors of the two states come out of the amplitude, the first one conjugated. -/
theorem amplitude_smul (X : Matrix n n ℂ) (c d : ℂ) (u v : n → ℂ) :
    amplitude X (c • u) (d • v) = star c * d * amplitude X u v := by
  simp only [amplitude, star_smul, Matrix.mulVec_smul, smul_dotProduct, dotProduct_smul,
    smul_eq_mul]
  ring
```

`inversion_phase` is the relation $Pu_q=c\,u_{-q}$. In its proof `heig` is the eigenvalue equation at $-q$, the field `simple` supplies $c$, and `h1` is conservation of the norm. This gives $|c|\cdot|c|=1$, and `nlinarith` concludes $|c|=1$ from $|c|\ge 0$. Both levels are assumed to have the same energy `ε`, which is where evenness of $e$ and $f$ will enter.

```lean
/-- Inversion carries a simple level at distortion `q` to the simple level of the same energy
at `-q`, up to a phase. -/
theorem inversion_phase (S : OddDistortion P H X) {q ε : ℝ} {u u' : n → ℂ}
    (hu : IsSimpleLevel (H q) ε u) (hu' : IsSimpleLevel (H (-q)) ε u') :
    ∃ c : ℂ, ‖c‖ = 1 ∧ P *ᵥ u = c • u' := by
  have hP : P * H q * P * P = P * H q := by rw [mul_assoc, S.sq, mul_one]
  -- the inverted state solves the eigenvalue problem at the opposite distortion
  have heig : H (-q) *ᵥ (P *ᵥ u) = (ε : ℂ) • (P *ᵥ u) := by
    rw [← S.flip q, Matrix.mulVec_mulVec, hP, ← Matrix.mulVec_mulVec, hu.eig,
      Matrix.mulVec_smul]
  obtain ⟨c, hc⟩ := hu'.simple _ heig
  -- inversion preserves the norm, so the factor is a phase
  have h1 : star (P *ᵥ u) ⬝ᵥ (P *ᵥ u) = 1 := by
    rw [Matrix.star_mulVec, S.herm, ← Matrix.dotProduct_mulVec, Matrix.mulVec_mulVec, S.sq,
      Matrix.one_mulVec, hu.unit]
  rw [hc, star_smul, smul_dotProduct, dotProduct_smul, hu'.unit, smul_eq_mul, smul_eq_mul,
    mul_one] at h1
  have h2 := congrArg norm h1
  rw [norm_mul, norm_star, norm_one] at h2
  exact ⟨c, by nlinarith [norm_nonneg c], hc⟩
```

At zero distortion the same lemma compares a state with itself. Pairing $c^2u=u$ with $u$ yields $c^2=1$, and the two roots are the two parities.

```lean
/-- Every simple level of the undistorted system is either even or odd under inversion. -/
theorem definite_parity (S : OddDistortion P H X) {ε : ℝ} {u : n → ℂ}
    (hu : IsSimpleLevel (H 0) ε u) : P *ᵥ u = u ∨ P *ᵥ u = -u := by
  obtain ⟨c, -, hc⟩ := inversion_phase S hu (by rw [neg_zero]; exact hu)
  have h2 : (c * c) • u = u := by
    rw [mul_smul, ← hc, ← Matrix.mulVec_smul, ← hc, Matrix.mulVec_mulVec, S.sq,
      Matrix.one_mulVec]
  have h3 := congrArg (fun w => star u ⬝ᵥ w) h2
  simp only [dotProduct_smul, hu.unit, smul_eq_mul, mul_one] at h3
  rcases mul_self_eq_one_iff.mp h3 with h | h
  · left; rw [hc, h, one_smul]
  · right; rw [hc, h, neg_smul, one_smul]
```

The selection rule needs only a common eigenvalue `s` of $P$, not an energy level. The proof shows that $|s|^2+1$ is nonzero and cancels it.

```lean
/-- Parity selection rule: the odd operator `X` has zero amplitude between two states that
belong to the same eigenvalue of the inversion. -/
theorem selection_rule (S : OddDistortion P H X) {s : ℂ} {u v : n → ℂ}
    (hu : P *ᵥ u = s • u) (hv : P *ᵥ v = s • v) : amplitude X u v = 0 := by
  have h := amplitude_inversion S u v
  have hs : star s * s = ((Complex.normSq s : ℝ) : ℂ) :=
    Complex.normSq_eq_conj_mul_self.symm
  rw [hu, hv, amplitude_smul, hs] at h
  have hne : ((Complex.normSq s + 1 : ℝ) : ℂ) ≠ 0 :=
    Complex.ofReal_ne_zero.mpr (ne_of_gt (by linarith [Complex.normSq_nonneg s]))
  refine (mul_eq_zero.mp ?_).resolve_left hne
  rw [Complex.ofReal_add, Complex.ofReal_one]
  linear_combination h
```

## Evenness and the missing linear term

The main theorem takes simple levels at every $q$ with even energies. Its three conclusions are that the intensity is even, that any derivative `D` it has at zero vanishes, and that it is zero at $q=0$ when the undistorted states share a parity. Differentiability is a premise of the second conclusion, not a consequence of the symmetry.

```lean
/-- For simple levels with energies even in the distortion, the intensity is even, its
derivative at zero distortion vanishes if it exists, and the intensity at zero distortion is
zero if the two undistorted states have equal parity. -/
theorem intensity_under_distortion (S : OddDistortion P H X) {e f : ℝ → ℝ}
    {u v : ℝ → n → ℂ} (hu : ∀ q, IsSimpleLevel (H q) (e q) (u q))
    (hv : ∀ q, IsSimpleLevel (H q) (f q) (v q))
    (he : ∀ q, e (-q) = e q) (hf : ∀ q, f (-q) = f q) :
    (∀ q, intensity X (u (-q)) (v (-q)) = intensity X (u q) (v q)) ∧
    (∀ D, HasDerivAt (fun q => intensity X (u q) (v q)) D 0 → D = 0) ∧
    (∀ s : ℂ, P *ᵥ u 0 = s • u 0 → P *ᵥ v 0 = s • v 0 → intensity X (u 0) (v 0) = 0) := by
  have heven : ∀ q, intensity X (u (-q)) (v (-q)) = intensity X (u q) (v q) := by
    intro q
    have hu' := hu (-q)
    have hv' := hv (-q)
    rw [he q] at hu'
    rw [hf q] at hv'
    obtain ⟨c, hc, hcu⟩ := inversion_phase S (hu q) hu'
    obtain ⟨d, hd, hdv⟩ := inversion_phase S (hv q) hv'
    have h := amplitude_inversion S (u q) (v q)
    rw [hcu, hdv, amplitude_smul] at h
    -- the phases drop out of the modulus
    have h2 := congrArg norm h
    rw [norm_mul, norm_mul, norm_star, hc, hd, norm_neg, one_mul, one_mul] at h2
    unfold intensity
    rw [h2]
  refine ⟨heven, fun D hD => ?_, fun s h1 h2 => ?_⟩
  · have h' : HasDerivAt (fun q => intensity X (u q) (v q)) D (-(0 : ℝ)) := by
      rw [neg_zero]; exact hD
    have h2 : HasDerivAt (fun q => intensity X (u (-q)) (v (-q))) (D * -1) 0 :=
      h'.comp (0 : ℝ) (hasDerivAt_neg (0 : ℝ))
    rw [funext heven] at h2
    linarith [hD.unique h2]
  · simp [intensity, selection_rule S h1 h2]
```

The proof obtains the phases $c$ and $d$, inserts them into the sign rule and takes norms. For the derivative, the chain rule gives the reflected function the derivative $-D$. The two functions are equal, so uniqueness of the derivative gives $D=0$.

The quadratic law uses parity only at $q=0$ and assumes that the amplitude is differentiable there. Computed eigenvectors come with arbitrary phases, and jumps in these can spoil the differentiability, although the intensity itself doesn't depend on them. The notation `𝓝[≠] 0` means that $q$ approaches zero without reaching it, and `slope` is the difference quotient.

```lean
/-- If the undistorted states have equal parity and the amplitude has derivative `m` at zero
distortion, then the intensity divided by `q²` tends to `|m|²` as `q` tends to zero. -/
theorem quadratic_brightening (S : OddDistortion P H X) {u v : ℝ → n → ℂ} {s m : ℂ}
    (hu : P *ᵥ u 0 = s • u 0) (hv : P *ᵥ v 0 = s • v 0)
    (hm : HasDerivAt (fun q => amplitude X (u q) (v q)) m 0) :
    Tendsto (fun q => intensity X (u q) (v q) / q ^ 2) (𝓝[≠] 0) (𝓝 (‖m‖ ^ 2)) := by
  refine ((hasDerivAt_iff_tendsto_slope.mp hm).norm.pow 2).congr fun q => ?_
  simp only [slope, vsub_eq_sub, sub_zero, selection_rule S hu hv, norm_smul, norm_inv,
    Real.norm_eq_abs, mul_pow, inv_pow, sq_abs, intensity]
  rw [div_eq_inv_mul]
```

## Three levels that brighten as $\sin^2 q$

Number the basis states 0, 1, 2. The Hamiltonian gives state 0 energy $-1$ and the mixture $(0,\cos q,\sin q)$ energy $1$; the remaining level lies at energy 0.

```lean
/-- A three-level Hamiltonian in which the distortion `q` is the mixing angle of the second
and third basis states. -/
def mixH (q : ℝ) : Matrix (Fin 3) (Fin 3) ℂ :=
  !![-1, 0, 0;
     0, (Real.cos q : ℂ) * (Real.cos q : ℂ), (Real.cos q : ℂ) * (Real.sin q : ℂ);
     0, (Real.sin q : ℂ) * (Real.cos q : ℂ), (Real.sin q : ℂ) * (Real.sin q : ℂ)]

/-- The action of the three-level Hamiltonian on a state, by components. -/
theorem mixH_apply (q : ℝ) (w : Fin 3 → ℂ) :
    mixH q *ᵥ w = ![-w 0, (Real.cos q : ℂ) * ((Real.cos q : ℂ) * w 1 + (Real.sin q : ℂ) * w 2),
      (Real.sin q : ℂ) * ((Real.cos q : ℂ) * w 1 + (Real.sin q : ℂ) * w 2)] := by
  ext i
  fin_cases i <;> simp [mixH, Matrix.mulVec, dotProduct, Fin.sum_univ_three,
    -Complex.ofReal_cos, -Complex.ofReal_sin] <;> ring
```

Inversion changes the sign of state 2, and $X$ couples states 0 and 2. At $q=0$ both chosen levels are even, and the distortion mixes the odd state 2 into the upper one.

```lean
/-- The three-level model with inversion `diag(1, 1, -1)` and a transition operator coupling
the first and third basis states meets the symmetry conditions; its simple levels at energies
`-1` and `1` are both even at `q = 0`, and the intensity between them is `sin² q`. -/
theorem brightening_witness :
    OddDistortion !![1, 0, 0; 0, 1, 0; 0, 0, -1] mixH !![0, 0, 1; 0, 0, 0; 1, 0, 0] ∧
    (∀ q, IsSimpleLevel (mixH q) (-1) ![1, 0, 0]) ∧
    (∀ q, IsSimpleLevel (mixH q) 1 ![0, (Real.cos q : ℂ), (Real.sin q : ℂ)]) ∧
    (!![1, 0, 0; 0, 1, 0; 0, 0, -1] *ᵥ ![1, 0, 0] = (![1, 0, 0] : Fin 3 → ℂ)) ∧
    (!![1, 0, 0; 0, 1, 0; 0, 0, -1] *ᵥ ![0, (Real.cos 0 : ℂ), (Real.sin 0 : ℂ)]
      = ![0, (Real.cos 0 : ℂ), (Real.sin 0 : ℂ)]) ∧
    (∀ q, intensity !![0, 0, 1; 0, 0, 0; 1, 0, 0] ![1, 0, 0]
      ![0, (Real.cos q : ℂ), (Real.sin q : ℂ)] = Real.sin q ^ 2) := by
  have hcs : ∀ q : ℝ, (Real.cos q : ℂ) * (Real.cos q : ℂ)
      + (Real.sin q : ℂ) * (Real.sin q : ℂ) = 1 := by
    intro q
    have h : Real.cos q * Real.cos q + Real.sin q * Real.sin q = 1 := by
      linarith [Real.cos_sq_add_sin_sq q, sq (Real.cos q), sq (Real.sin q)]
    rw [← Complex.ofReal_mul, ← Complex.ofReal_mul, ← Complex.ofReal_add, h,
      Complex.ofReal_one]
  refine ⟨⟨?_, ?_, fun q => ?_, ?_⟩, fun q => ⟨?_, ?_, fun w hw => ?_⟩,
    fun q => ⟨?_, ?_, fun w hw => ?_⟩, ?_, ?_, fun q => ?_⟩
  · ext i j
    fin_cases i <;> fin_cases j <;> simp [Matrix.conjTranspose_apply]
  · ext i j
    fin_cases i <;> fin_cases j <;> simp [Matrix.mul_apply, Fin.sum_univ_three]
  · ext i j
    fin_cases i <;> fin_cases j <;> simp [mixH, Matrix.mul_apply, Fin.sum_univ_three,
      -Complex.ofReal_cos, -Complex.ofReal_sin]
  · ext i j
    fin_cases i <;> fin_cases j <;> simp [Matrix.mul_apply, Fin.sum_univ_three]
  · rw [mixH_apply]
    ext i
    fin_cases i <;> simp
  · simp [dotProduct, Fin.sum_univ_three]
  · -- at energy -1 the mixed pair carries no weight
    rw [mixH_apply, Complex.ofReal_neg, Complex.ofReal_one] at hw
    have h1 : (Real.cos q : ℂ) * ((Real.cos q : ℂ) * w 1 + (Real.sin q : ℂ) * w 2)
      = -1 * w 1 := congrFun hw 1
    have h2 : (Real.sin q : ℂ) * ((Real.cos q : ℂ) * w 1 + (Real.sin q : ℂ) * w 2)
      = -1 * w 2 := congrFun hw 2
    have hK : (Real.cos q : ℂ) * w 1 + (Real.sin q : ℂ) * w 2 = 0 := by
      linear_combination (1 / 2) * ((Real.cos q : ℂ) * h1 + (Real.sin q : ℂ) * h2
        - ((Real.cos q : ℂ) * w 1 + (Real.sin q : ℂ) * w 2) * hcs q)
    refine ⟨w 0, ?_⟩
    funext i
    fin_cases i
    · change w 0 = w 0 * 1
      ring
    · change w 1 = w 0 * 0
      linear_combination h1 - (Real.cos q : ℂ) * hK
    · change w 2 = w 0 * 0
      linear_combination h2 - (Real.sin q : ℂ) * hK
  · rw [mixH_apply, Complex.ofReal_one, one_smul]
    funext i
    fin_cases i
    · change -(0 : ℂ) = 0
      ring
    · change (Real.cos q : ℂ) * ((Real.cos q : ℂ) * (Real.cos q : ℂ)
        + (Real.sin q : ℂ) * (Real.sin q : ℂ)) = (Real.cos q : ℂ)
      rw [hcs q, mul_one]
    · change (Real.sin q : ℂ) * ((Real.cos q : ℂ) * (Real.cos q : ℂ)
        + (Real.sin q : ℂ) * (Real.sin q : ℂ)) = (Real.sin q : ℂ)
      rw [hcs q, mul_one]
  · simpa [dotProduct, Fin.sum_univ_three, -Complex.ofReal_cos, -Complex.ofReal_sin]
      using hcs q
  · rw [mixH_apply, Complex.ofReal_one, one_smul] at hw
    have h0 : -w 0 = w 0 := congrFun hw 0
    have h1 : (Real.cos q : ℂ) * ((Real.cos q : ℂ) * w 1 + (Real.sin q : ℂ) * w 2)
      = w 1 := congrFun hw 1
    have h2 : (Real.sin q : ℂ) * ((Real.cos q : ℂ) * w 1 + (Real.sin q : ℂ) * w 2)
      = w 2 := congrFun hw 2
    refine ⟨(Real.cos q : ℂ) * w 1 + (Real.sin q : ℂ) * w 2, ?_⟩
    funext i
    fin_cases i
    · change w 0 = ((Real.cos q : ℂ) * w 1 + (Real.sin q : ℂ) * w 2) * 0
      linear_combination (-1 / 2) * h0
    · change w 1 = ((Real.cos q : ℂ) * w 1 + (Real.sin q : ℂ) * w 2) * (Real.cos q : ℂ)
      linear_combination -h1
    · change w 2 = ((Real.cos q : ℂ) * w 1 + (Real.sin q : ℂ) * w 2) * (Real.sin q : ℂ)
      linear_combination -h2
  · ext i
    fin_cases i <;> simp [Matrix.mulVec, dotProduct, Fin.sum_univ_three]
  · ext i
    fin_cases i <;> simp [Matrix.mulVec, dotProduct, Fin.sum_univ_three]
  · have h : amplitude !![0, 0, 1; 0, 0, 0; 1, 0, 0] ![1, 0, 0]
        ![0, (Real.cos q : ℂ), (Real.sin q : ℂ)] = (Real.sin q : ℂ) := by
      simp [amplitude, Matrix.mulVec, dotProduct, Fin.sum_univ_three,
        -Complex.ofReal_cos, -Complex.ofReal_sin]
    rw [intensity, h, Complex.norm_real, Real.norm_eq_abs, sq_abs]

end

end ForbiddenTransitions
```

The symmetry conditions are verified entry by entry. To see that the levels are simple, set $K=\cos q\,w_1+\sin q\,w_2$ for a solution $w$. At energy $-1$ the equations $K\cos q=-w_1$ and $K\sin q=-w_2$ combine to $K=-K$. So $K=0$, and only $w_0$ survives. At energy $1$ they give $w_0=0$, $w_1=K\cos q$ and $w_2=K\sin q$, a multiple of the stated vector.

For $q=0.1$ the upper state is approximately $(0,\,0.9950,\,0.0998)$. Applying $X$ gives $(0.0998,\,0,\,0)$, so the amplitude is $0.0998$ and the intensity $0.00997$. At $q=-0.1$ the amplitude changes sign and the intensity is the same. Dividing by $q^2=0.01$ gives $0.997$, close to the limit $|m|^2=1$.

```lean
#print axioms ForbiddenTransitions.definite_parity
#print axioms ForbiddenTransitions.intensity_under_distortion
#print axioms ForbiddenTransitions.quadratic_brightening
```

```
'ForbiddenTransitions.definite_parity' depends on axioms: [propext, Classical.choice, Quot.sound]
'ForbiddenTransitions.intensity_under_distortion' depends on axioms: [propext, Classical.choice, Quot.sound]
'ForbiddenTransitions.quadratic_brightening' depends on axioms: [propext, Classical.choice, Quot.sound]
```
